import Mathlib

/-!
# Freezing of an undercooled metal film in a two-level model

An undercooled molten metal film starts to crystallise in thermal isolation at uniform temperature. Each atom carries three classical oscillators of angular frequency ω. It has one configuration of energy 0 in the crystal and g > 1 configurations of energy ε > 0 in the melt. The front and mixing contribute no entropy, and both phases have the same fixed atomic volume.

T is the thermal energy k_B × temperature, y its value at the start of freezing, w = ħω, u = ε and lg = ln g. Al is the free energy per atom of the melt, and f the crystallised fraction.

For the time course, the freezing rate is κ times the remaining undercooling. r is the initial undercooling divided by ε/(3k_B), and t is the time multiplied by κε/(3k_B).
-/

open Real

namespace FreezingOfAnUndercooledMetalFilm

/-- The negative derivative of the melt's free energy per atom with respect to T is 3(1 + ln(T/w)) + lg. This is the entropy per atom of the melt in units of k_B. -/
theorem melt_entropy_from_free_energy (T w u lg : ℝ) (hT : 0 < T) (hw : 0 < w) (hu : 0 < u) (hlg : 0 < lg) :
    -deriv (fun T ↦ (-3) * T * log (T / w) + u - T * lg) T = 3 * (1 + log (T / w)) + lg := by
  have hder : HasDerivAt (fun T ↦ (-3) * T * log (T / w) + u - T * lg) _ T :=
    ((((hasDerivAt_id' _).const_mul (-3)).fun_mul (((hasDerivAt_id' _).div_const w).log (by positivity))).add_const u).fun_sub ((hasDerivAt_id' _).mul_const lg)
  rw [hder.deriv]
  field_simp
  ring

/-- The free energy per atom of the melt minus T times its derivative with respect to T is 3T + u, the energy per atom of the melt. -/
theorem melt_energy_from_free_energy (T w u lg Al : ℝ) (hT : 0 < T) (hw : 0 < w) (hu : 0 < u) (hlg : 0 < lg)
    (eAl : Al = (-3) * T * log (T / w) + u - T * lg) :
    Al - T * deriv (fun T ↦ (-3) * T * log (T / w) + u - T * lg) T = 3 * T + u := by
  subst eAl
  have hder : HasDerivAt (fun T ↦ (-3) * T * log (T / w) + u - T * lg) _ T :=
    ((((hasDerivAt_id' _).const_mul (-3)).fun_mul (((hasDerivAt_id' _).div_const w).log (by positivity))).add_const u).fun_sub ((hasDerivAt_id' _).mul_const lg)
  rw [hder.deriv]
  field_simp
  ring

/-- The derivative with respect to f of the film's entropy per atom, in units of k_B and relative to the initial melt, is u divided by the thermal energy y + fu/3, minus lg. -/
theorem deriv_entropy_wrt_crystallised_fraction (u lg y f : ℝ) (hu : 0 < u) (hlg : 0 < lg) (hy : 0 < y) (hf : 0 < f) :
    deriv (fun f ↦ 3 * log (1 + f * u / (3 * y)) - f * lg) f = u / (y + f * u / 3) - lg := by
  have hder : HasDerivAt (fun f ↦ 3 * log (1 + f * u / (3 * y)) - f * lg) _ f :=
    ((((((hasDerivAt_id' _).mul_const u).div_const (3 * y)).const_add 1).log (by positivity)).const_mul 3).fun_sub ((hasDerivAt_id' _).mul_const lg)
  rw [hder.deriv]
  field_simp

/-- The crystallised fraction f(t) = r(1 − e⁻ᵗ) satisfies the rate law df/dt = r − f. -/
theorem exponential_fraction_satisfies_rate_law (r t : ℝ) (hr : 0 < r) (ht : 0 < t) :
    deriv (fun t ↦ r * (1 - exp (-t))) t = r - r * (1 - exp (-t)) := by
  have hder : HasDerivAt (fun t ↦ r * (1 - exp (-t))) _ t :=
    ((hasDerivAt_id' _).fun_neg.exp.const_sub 1).const_mul r
  rw [hder.deriv]
  ring

end FreezingOfAnUndercooledMetalFilm
